import Mathlib

/-!
# Polarisability and height of a molecule above a rocksalt (100) face from its energy corrugation and induced dipole

A neutral point molecule with isotropic linear polarisability al sits above a rocksalt (100) face: a half-space of fixed point charges ±qq with nearest-neighbour spacing aa. The vacuum permittivity is ep; x, y run along the cubic axes from a surface cation, and z is the height. Only the potential's slowest-decaying Fourier term, phiS, is kept, with decay constant κ = √2π/aa. The field magnitude at the molecule is w; above a cation it is E₁·exp(−κz), where E₁ = 2·qq/(ep·aa²·(1+exp(−√2π))).

At height z₀, pp is the dipole induced above a cation, and the corrugation WW is the work to carry the molecule from there to above the hollow between four ions. Other interactions depend on height alone. Above the cation, pp = al·w and WW = al·w²/2, giving the inferred polarisability pp²/(2·WW) and inferred height z₀ = ln(E₁·pp/(2·WW))/κ.
-/

open Real

namespace PolarisabilityAndHeightOfAMolecule

/-- For positive x, y and z, the Fourier term of the potential with decay constant κ = √2π/aa, including the factor 1/(1+exp(−κ·aa)) from the stacked layers, equals phiS = φ₀·cos(πx/aa)·cos(πy/aa)·exp(−√2πz/aa), where φ₀ = √2·qq/(π·ep·aa·(1+exp(−√2π))). -/
theorem leading_fourier_term_of_potential (x y z aa qq ep phiS : ℝ) (hx : 0 < x) (hy : 0 < y) (hz : 0 < z) (haa : 0 < aa)
    (hqq : 0 < qq) (hep : 0 < ep)
    (ephiS : phiS = √2 * qq / (π * ep * aa * (1 + exp ((-√2) * π))) * cos (π * x / aa) * cos (π * y / aa) * exp ((-√2) * π * z / aa)) :
    2 * qq / (ep * aa ^ 2) * exp ((-(√2 * π / aa)) * z) / (√2 * π / aa * (1 + exp ((-(√2 * π / aa)) * aa))) * cos (π * x / aa) * cos (π * y / aa) = phiS := by
  subst ephiS
  grind

/-- The energy p²/(2·al) − p·w of a dipole p along a field of magnitude w, evaluated at the induced dipole p = al·w, equals −al·w²/2. -/
theorem induction_energy_at_induced_dipole (al w : ℝ) (hal : 0 < al) (hw : 0 < w) :
    (al * w) ^ 2 / (2 * al) - al * w * w = (-al) * w ^ 2 / 2 := by
  field_simp
  ring

/-- At fixed dipole pp, the derivative of the logarithm of the inferred polarisability pp²/(2·WW) with respect to the corrugation WW, multiplied by WW, equals −1. -/
theorem log_polarisability_sensitivity_to_corrugation (pp WW : ℝ) (hpp : 0 < pp) (hWW : 0 < WW) :
    WW * deriv (fun WW ↦ log (pp ^ 2 / (2 * WW))) WW = -1 := by
  have hder : HasDerivAt (fun WW ↦ log (pp ^ 2 / (2 * WW))) _ WW :=
    ((hasDerivAt_const _ (pp ^ 2)).fun_div ((hasDerivAt_id' _).const_mul 2) (by positivity)).log (by positivity)
  rw [hder.deriv]
  field_simp
  ring

/-- At fixed corrugation, spacing and ionic charge, the derivative of the inferred height with respect to the dipole pp, multiplied by pp, equals the decay length 1/κ = aa/(√2π). -/
theorem height_sensitivity_to_dipole (aa qq ep pp WW : ℝ) (haa : 0 < aa) (hqq : 0 < qq) (hep : 0 < ep) (hpp : 0 < pp)
    (hWW : 0 < WW) :
    pp * deriv (fun pp ↦ aa / (√2 * π) * log (2 * qq / (ep * aa ^ 2 * (1 + exp ((-√2) * π))) * pp / (2 * WW))) pp = aa / (√2 * π) := by
  have hder : HasDerivAt (fun pp ↦ aa / (√2 * π) * log (2 * qq / (ep * aa ^ 2 * (1 + exp ((-√2) * π))) * pp / (2 * WW))) _ pp :=
    ((((hasDerivAt_id' _).const_mul (2 * qq / (ep * aa ^ 2 * (1 + exp ((-√2) * π))))).div_const (2 * WW)).log (by positivity)).const_mul (aa / (√2 * π))
  rw [hder.deriv]
  field_simp

/-- At fixed dipole, spacing and ionic charge, the derivative of the inferred height with respect to the corrugation WW, multiplied by WW, equals minus the decay length, −aa/(√2π). -/
theorem height_sensitivity_to_corrugation (aa qq ep pp WW : ℝ) (haa : 0 < aa) (hqq : 0 < qq) (hep : 0 < ep) (hpp : 0 < pp)
    (hWW : 0 < WW) :
    WW * deriv (fun WW ↦ aa / (√2 * π) * log (2 * qq / (ep * aa ^ 2 * (1 + exp ((-√2) * π))) * pp / (2 * WW))) WW = (-aa) / (√2 * π) := by
  have hder : HasDerivAt (fun WW ↦ aa / (√2 * π) * log (2 * qq / (ep * aa ^ 2 * (1 + exp ((-√2) * π))) * pp / (2 * WW))) _ WW :=
    (((hasDerivAt_const _ (2 * qq / (ep * aa ^ 2 * (1 + exp ((-√2) * π))) * pp)).fun_div ((hasDerivAt_id' _).const_mul 2) (by positivity)).log (by positivity)).const_mul (aa / (√2 * π))
  rw [hder.deriv]
  field_simp
  ring

end PolarisabilityAndHeightOfAMolecule
